import Mathlib

/-!
# Error propagation for the spin-current ratio ξ and the magnetisation of a Pt/Co bilayer

In a Pt/Co bilayer, a current density J in Pt sends a spin current ξJ into the uniformly magnetised Co, which fully absorbs its transverse part. The resulting damping-like field (as B, in tesla) is linear in J. If the true current density is g times the stated one, the slope b of field against stated current density gives ξ = 2eKb/(ħg). Here K = M_s·t_F is the measured magnetic moment per area, M_s the magnetisation and t_F the Co thickness. Errors of b, K, g and t_F are assumed independent and are propagated to first order.

In the theorems, f is ξ, hb is ħ, qq is the elementary charge e, Am is K, sl is b, gs is g and tt is t_F. The relative standard uncertainties of b, K and g are r1, r2 and r3, respectively. All these quantities are positive.
-/

open Real

namespace ErrorPropagationForTheSpinCurrent

/-- For ξ = 2eKb/(ħg), multiply the partial derivatives with respect to b, K and g by the standard uncertainties b·r1, K·r2 and g·r3. The sum of the squares of these products divided by ξ², the first-order relative variance of ξ, equals r1² + r2² + r3². -/
theorem relative_variance_of_xi_eq_sum_of_squares (hb qq Am sl gs r1 r2 r3 f : ℝ) (hhb : 0 < hb) (hqq : 0 < qq) (hAm : 0 < Am)
    (hsl : 0 < sl) (hgs : 0 < gs) (hr1 : 0 < r1) (hr2 : 0 < r2) (hr3 : 0 < r3)
    (ef : f = 2 * qq * Am * sl / (hb * gs)) :
    ((deriv (fun sl ↦ 2 * qq * Am * sl / (hb * gs)) sl * sl * r1) ^ 2 + (deriv (fun Am ↦ 2 * qq * Am * sl / (hb * gs)) Am * Am * r2) ^ 2 + (deriv (fun gs ↦ 2 * qq * Am * sl / (hb * gs)) gs * gs * r3) ^ 2) / f ^ 2 = r1 ^ 2 + r2 ^ 2 + r3 ^ 2 := by
  subst ef
  have hder1 : HasDerivAt (fun sl ↦ 2 * qq * Am * sl / (hb * gs)) _ sl :=
    ((hasDerivAt_id' _).const_mul (2 * qq * Am)).div_const (hb * gs)
  have hder2 : HasDerivAt (fun Am ↦ 2 * qq * Am * sl / (hb * gs)) _ Am :=
    (((hasDerivAt_id' _).const_mul (2 * qq)).mul_const sl).div_const (hb * gs)
  have hder3 : HasDerivAt (fun gs ↦ 2 * qq * Am * sl / (hb * gs)) _ gs :=
    (hasDerivAt_const _ (2 * qq * Am * sl)).fun_div ((hasDerivAt_id' _).const_mul hb) (by positivity)
  rw [hder1.deriv, hder2.deriv, hder3.deriv]
  field_simp
  ring

/-- For ξ = 2eKb/(ħg) and M_s = K/t_F, the first-order relative covariance due to the shared moment per area K, (∂ξ/∂K)(∂M_s/∂K)(K·r2)²/(ξ·M_s), equals r2². -/
theorem relative_covariance_of_xi_and_magnetisation_from_shared_moment (hb qq Am sl gs tt r2 f : ℝ) (hhb : 0 < hb) (hqq : 0 < qq) (hAm : 0 < Am) (hsl : 0 < sl)
    (hgs : 0 < gs) (htt : 0 < tt) (hr2 : 0 < r2) (ef : f = 2 * qq * Am * sl / (hb * gs)) :
    deriv (fun Am ↦ 2 * qq * Am * sl / (hb * gs)) Am * deriv (fun Am ↦ Am / tt) Am * (Am * r2) ^ 2 / (f * Am / tt) = r2 ^ 2 := by
  subst ef
  have hder1 : HasDerivAt (fun Am ↦ 2 * qq * Am * sl / (hb * gs)) _ Am :=
    (((hasDerivAt_id' _).const_mul (2 * qq)).mul_const sl).div_const (hb * gs)
  have hder2 : HasDerivAt (fun Am ↦ Am / tt) _ Am :=
    (hasDerivAt_id' _).div_const tt
  rw [hder1.deriv, hder2.deriv]
  field_simp

end ErrorPropagationForTheSpinCurrent
